import Mathlib

/-!
# Mean square tilt and write error rate of a perpendicular magnetic junction

A current pulse switches a perpendicular magnetic junction, modelled as a single macrospin with barrier energy D·k_BT·sin²θ, where θ is the tilt from the initial easy direction. The overdrive is g = I/I_c0 − 1, with I the current and I_c0 its threshold value. The time since the pulse began is s, in units of the small-angle relaxation time at zero current. Wf is the mean square tilt ⟨θ²⟩ at time s.

The tilt starts in thermal equilibrium, its drift is linear in θ, and the current adds no noise. A write error means θ < π/2 when the pulse ends, with the linear drift continued to that angle. For long pulses of duration s, the write error rate is approximately π²Dg/(4(1 + g))·exp(−2gs).
-/

open Real

namespace MeanSquareTiltAndWriteError

/-- The mean square tilt W(s) = ((1 + g)·exp(2gs) − 1)/(Dg) satisfies the rate equation dW/ds = 2gW + 2/D. -/
theorem mean_square_tilt_satisfies_rate_equation (g s D Wf : ℝ) (hg : 0 < g) (hs : 0 < s) (hD : 0 < D)
    (eWf : Wf = ((1 + g) * exp (2 * g * s) - 1) / (D * g)) :
    deriv (fun s ↦ ((1 + g) * exp (2 * g * s) - 1) / (D * g)) s = 2 * g * Wf + 2 / D := by
  subst eWf
  have hder : HasDerivAt (fun s ↦ ((1 + g) * exp (2 * g * s) - 1) / (D * g)) _ s :=
    ((((hasDerivAt_id' _).const_mul (2 * g)).exp.const_mul (1 + g)).sub_const 1).div_const (D * g)
  rw [hder.deriv]
  field_simp
  ring

/-- The derivative of the logarithm of the approximate long-pulse write error rate with respect to the overdrive g, at fixed pulse duration s and fixed D, is 1/((1 + g)g) − 2s. -/
theorem deriv_log_long_pulse_error_rate_wrt_overdrive (g s D : ℝ) (hg : 0 < g) (hs : 0 < s) (hD : 0 < D) :
    deriv (fun g ↦ log (π ^ 2 * D * g / (4 * (1 + g)) * exp ((-2) * g * s))) g = 1 / ((1 + g) * g) - 2 * s := by
  have hder : HasDerivAt (fun g ↦ log (π ^ 2 * D * g / (4 * (1 + g)) * exp ((-2) * g * s))) _ g :=
    ((((hasDerivAt_id' _).const_mul (π ^ 2 * D)).fun_div (((hasDerivAt_id' _).const_add 1).const_mul 4) (by positivity)).fun_mul (((hasDerivAt_id' _).const_mul (-2)).mul_const s).exp).log (by positivity)
  rw [hder.deriv]
  field_simp
  ring

end MeanSquareTiltAndWriteError
